import Mathlib

/-!
# Coulomb capture of mobile donors by acceptors in silicon

Mobile donors of charge +q diffuse in silicon and pair with fixed acceptors of charge −q, which act as independent sinks with steady, unscreened inflow.

In the first theorem, r is the distance from an acceptor, a the contact radius, b the capture radius q²/(4πεkT), and prof the donor density divided by its value far away.

In the next two, t is time divided by the capture time constant τ. Acceptors far outnumber donors in the first of these, where g is the dissociation constant divided by the acceptor density and free the unpaired donor fraction. In the other, pairs do not dissociate, z is the initial donor-to-acceptor ratio and dec the unpaired donor fraction.

In the last, b is instead 1/(kT), w is the migration energy of the donor, and exp(w b)/b is the temperature-dependent factor of τ for a contact radius far below the capture radius and constant permittivity ε.
-/

open Real

namespace CoulombCaptureOfMobileDonorsBy

/-- For the given donor profile around an acceptor, diffusion and Coulomb drift add up to a total inward flow that is the same at every distance. Divided by 4π, the diffusion coefficient and the far donor density, this flow is b/(1 − exp(−b/a)). -/
theorem donor_profile_has_constant_inward_flow (r a b prof : ℝ) (hr : 0 < r) (ha : 0 < a) (hb : 0 < b) (hne : 1 - exp ((-b) / a) ≠ 0)
    (eprof : prof = (1 - exp (b / r - b / a)) / (1 - exp ((-b) / a))) :
    r ^ 2 * (deriv (fun r ↦ (1 - exp (b / r - b / a)) / (1 - exp ((-b) / a))) r + prof * b / r ^ 2) = b / (1 - exp ((-b) / a)) := by
  subst eprof
  have hder : HasDerivAt (fun r ↦ (1 - exp (b / r - b / a)) / (1 - exp ((-b) / a))) _ r :=
    ((((hasDerivAt_const _ b).fun_div (hasDerivAt_id' _) (by positivity)).sub_const (b / a)).exp.const_sub 1).div_const (1 - exp ((-b) / a))
  rw [hder.deriv]
  field_simp
  ring

/-- The given exponential relaxation of the unpaired donor fraction satisfies the rate equation with loss by pairing and gain by dissociation. -/
theorem free_fraction_satisfies_pairing_dissociation_equation (t g free : ℝ) (ht : 0 < t) (hg : 0 < g)
    (efree : free = (g + exp ((-(1 + g)) * t)) / (1 + g)) :
    deriv (fun t ↦ (g + exp ((-(1 + g)) * t)) / (1 + g)) t = (-free) + g * (1 - free) := by
  subst efree
  have hder : HasDerivAt (fun t ↦ (g + exp ((-(1 + g)) * t)) / (1 + g)) _ t :=
    (((hasDerivAt_id' _).const_mul (-(1 + g))).exp.const_add g).div_const (1 + g)
  rw [hder.deriv]
  field_simp
  ring

/-- The given decay of the unpaired donor fraction satisfies the rate equation in which each pair formed uses up one acceptor. -/
theorem free_fraction_satisfies_acceptor_depletion_equation (t z dec : ℝ) (ht : 0 < t) (hz : 0 < z) (hne : 1 - z * exp ((-(1 - z)) * t) ≠ 0)
    (edec : dec = (1 - z) * exp ((-(1 - z)) * t) / (1 - z * exp ((-(1 - z)) * t))) :
    deriv (fun t ↦ (1 - z) * exp ((-(1 - z)) * t) / (1 - z * exp ((-(1 - z)) * t))) t = (-dec) * (1 - z + z * dec) := by
  subst edec
  have hder : HasDerivAt (fun t ↦ (1 - z) * exp ((-(1 - z)) * t) / (1 - z * exp ((-(1 - z)) * t))) _ t :=
    (((hasDerivAt_id' _).const_mul (-(1 - z))).exp.const_mul (1 - z)).fun_div ((((hasDerivAt_id' _).const_mul (-(1 - z))).exp.const_mul z).const_sub 1) hne
  rw [hder.deriv]
  grind

/-- The slope of the logarithm of the capture time's temperature-dependent factor against 1/(kT) is the migration energy minus kT. -/
theorem log_capture_time_slope_in_inverse_temperature (b w : ℝ) (hb : 0 < b) (hw : 0 < w) :
    deriv (fun b ↦ log (exp (w * b) / b)) b = w - 1 / b := by
  have hder : HasDerivAt (fun b ↦ log (exp (w * b) / b)) _ b :=
    (((hasDerivAt_id' _).const_mul w).exp.fun_div (hasDerivAt_id' _) (by positivity)).log (by positivity)
  rw [hder.deriv]
  field_simp

end CoulombCaptureOfMobileDonorsBy
